import Mathlib

/-!
# Selectivity of an HF vapour etch of SiO₂ over Si₃N₄ with NH₃ site blocking

HF vapour etches SiO₂ (film A) and Si₃N₄ (film B). NH₃ at partial pressure p blocks sites by equilibrium adsorption competing with HF; temperature and HF pressure are fixed. An etch event needs m independently vacant sites on either film, so each rate is R = R₀/(1 + K·p)^m, with apparent NH₃ adsorption constant K = ka for A and K = kb for B. The selectivity S = R_A/R_B has ln(S/S₀) = m·ln((1 + kb·p)/(1 + ka·p)), where S₀ is its value at p = 0. For kb > ka its ceiling is S∞ = S₀·(kb/ka)^m.

With m fixed, S∞ is inferred from each film's rates R₀ at p = 0 and R₂ at p₂ > 0, each with independent relative standard error σ. For one film, b = (R₀/R₂)^(1/m). To first order, that film contributes σ²·(b² + 1)/(b − 1)² to the relative variance of S∞.
-/

open Real

namespace SelectivityOfAnHfVapourEtch

/-- For positive p, ka, kb and m, the derivative of ln(S/S₀) = m·ln((1 + kb·p)/(1 + ka·p)) with respect to the NH₃ pressure p is m·(kb − ka)/((1 + ka·p)(1 + kb·p)). -/
theorem deriv_log_selectivity_wrt_ammonia_pressure (p ka kb m : ℝ) (hp : 0 < p) (hka : 0 < ka) (hkb : 0 < kb) (hm : 0 < m) :
    deriv (fun p ↦ m * log ((1 + kb * p) / (1 + ka * p))) p = m * (kb - ka) / ((1 + ka * p) * (1 + kb * p)) := by
  have hder : HasDerivAt (fun p ↦ m * log ((1 + kb * p) / (1 + ka * p))) _ p :=
    (((((hasDerivAt_id' _).const_mul kb).const_add 1).fun_div (((hasDerivAt_id' _).const_mul ka).const_add 1) (by positivity)).log (by positivity)).const_mul m
  rw [hder.deriv]
  field_simp
  ring

/-- For b > 0 and b ≠ 1, the term 1 + 2b²/(b − 1)² minus the term (b² + 1)/(b − 1)² equals 2b/(b − 1). These are one film's contributions to the relative variance of S∞ in units of σ², the first treating the errors of S₀, ka and kb as independent, the second accounting for the rate R₀ that S₀ and the film's constant share. -/
theorem naive_minus_correct_ceiling_variance_term (b : ℝ) (hb : 0 < b) (hne : (b - 1) ^ 2 ≠ 0) (hne1 : b - 1 ≠ 0) :
    1 + 2 * b ^ 2 / (b - 1) ^ 2 - (b ^ 2 + 1) / (b - 1) ^ 2 = 2 * b / (b - 1) := by
  field_simp
  ring

end SelectivityOfAnHfVapourEtch
